import Mathlib

/-!
# Electron on a line with random point donors: window integral, jump map and level fraction

An electron moves on a line with point scatterers of equal strength v, placed at random with density n. Energies E are in units of ħ²/2m. For the wave function ψ, the ratio z = ψ′/ψ obeys z′ = −(z² + E) between scatterers and jumps by v at each one. T1 is π times the stationary probability density of z at E = 1 without scatterers.

For attractive donors, v = −2·k0, and a single donor binds at E = −k0². At E = −kap², w = (z − kap)/(z + kap), zb is z just before a donor, and et or eta is kap/k0 − 1. Finally, t = ε^(n/k0) with ε = |E + k0²|/(2·k0²), taken in the limit n/k0 → 0 at fixed t.
-/

open Real

namespace ElectronOnALineWithRandom

/-- The integral of 1/(1 + z′²) over the window from z − v to z, written as a difference of arctangents, has the derivative T1 with respect to v at v = 0. -/
theorem deriv_window_integral_at_zero_strength (z T1 : ℝ) (hz : 0 < z) (eT1 : T1 = 1 / (1 + z ^ 2)) :
    deriv (fun v ↦ arctan z - arctan (z - v)) 0 = T1 := by
  subst eT1
  have hder : HasDerivAt (fun v ↦ arctan z - arctan (z - v)) _ 0 :=
    ((hasDerivAt_id' _).const_sub z).arctan.const_sub (arctan z)
  rw [hder.deriv]
  ring

/-- Between donors, where z changes along the line at the rate kap² − z², the variable w changes at the rate −2·kap·w. -/
theorem w_decay_rate_between_donors (z kap : ℝ) (hz : 0 < z) (hkap : 0 < kap) :
    deriv (fun z ↦ (z - kap) / (z + kap)) z * (kap ^ 2 - z ^ 2) = (-2) * kap * (z - kap) / (z + kap) := by
  have hder : HasDerivAt (fun z ↦ (z - kap) / (z + kap)) _ z :=
    ((hasDerivAt_id' _).sub_const kap).fun_div ((hasDerivAt_id' _).add_const kap) (by positivity)
  rw [hder.deriv]
  field_simp
  ring

/-- When z drops by 2·k0 at a donor, w turns into ((2 + et)·w − 1)/(w + et). -/
theorem w_jump_at_donor (w kap k0 et zb : ℝ) (hw : 0 < w) (hkap : 0 < kap) (hk0 : 0 < k0) (hne : 1 - w ≠ 0)
    (hne1 : zb - 2 * k0 + kap ≠ 0) (hne2 : w + et ≠ 0) (eet : et = kap / k0 - 1)
    (ezb : zb = kap * (1 + w) / (1 - w)) :
    (zb - 2 * k0 - kap) / (zb - 2 * k0 + kap) = ((2 + et) * w - 1) / (w + et) := by
  subst ezb eet
  grind

/-- For positive eta, the jump rule at a donor takes w = 0 to −1/eta. -/
theorem w_jump_from_zero (eta : ℝ) (heta : 0 < eta) (hne : 0 + eta ≠ 0) :
    ((2 + eta) * 0 - 1) / (0 + eta) = (-1) / eta := by
  ring

/-- The expression 4 − t(3 − t)², which compares the fraction 4t/(3 − t)² of levels within ε of the single-donor level with the isolated-donor estimate t², factors into (1 − t)²(4 − t). -/
theorem level_fraction_comparison_factorization (t : ℝ) (ht : 0 < t) :
    4 - t * (3 - t) ^ 2 = (1 - t) ^ 2 * (4 - t) := by
  ring

end ElectronOnALineWithRandom
